import Mathlib

/-!
# Phase-dependent energy zeros and the Li–Si convex hull

Li–Si phases are compared by their energy per atom with that of competing mixtures of the same composition. The energy zero of each element's atoms is assumed to shift linearly with the fraction of the other element in the phase. Apart from a part linear in composition, this adds g·x·(1 − x) to the energy per atom of a phase with Si atom fraction x. Here g is the sum of the two elements' slopes, taken as positive.

xa and xb are the Si fractions of the two phases that end a tie-line. In a mixture of three phases, the Si fractions are xa, xb and xc, the atom weights are l1, l2 and 1 − l1 − l2, and xm is the Si fraction of the whole mixture. All named Si fractions of phases are positive, as are l1 and l2.
-/

open Real

namespace PhaseDependentEnergyZerosAndThe

/-- The added energy g·x·(1 − x) of a phase, minus the added energy of the two-phase mixture of the same composition on the tie-line, equals g·(x − xa)·(xb − x). -/
theorem residual_relative_to_tie_line (x xa xb g : ℝ) (hx : 0 < x) (hxa : 0 < xa) (hxb : 0 < xb) (hg : 0 < g)
    (hne : xb - xa ≠ 0) :
    g * x * (1 - x) - ((xb - x) * g * xa * (1 - xa) + (x - xa) * g * xb * (1 - xb)) / (xb - xa) = g * (x - xa) * (xb - x) := by
  field_simp
  ring

/-- For a mixture of three phases, the product of the Si and Li fractions at the overall composition, minus the weighted mean of this product over the phases, equals the variance of the Si fraction in the mixture. -/
theorem three_phase_residual_difference_eq_variance (xa xb xc l1 l2 xm : ℝ) (hxa : 0 < xa) (hxb : 0 < xb) (hxc : 0 < xc) (hl1 : 0 < l1)
    (hl2 : 0 < l2) (exm : xm = l1 * xa + l2 * xb + (1 - l1 - l2) * xc) :
    xm * (1 - xm) - l1 * xa * (1 - xa) - l2 * xb * (1 - xb) - (1 - l1 - l2) * xc * (1 - xc) = l1 * (xa - xm) ^ 2 + l2 * (xb - xm) ^ 2 + (1 - l1 - l2) * (xc - xm) ^ 2 := by
  subst exm
  ring

end PhaseDependentEnergyZerosAndThe
